import Mathlib

/-!
# Solvent-accessible surface area of N₂ as two overlapping spheres

N₂ in water is modelled as two overlapping spheres, each with radius equal to the atomic radius plus the probe radius. The solvent-accessible surface is the part of each sphere outside the other. A spherical zone has area 2π times the sphere's radius times its height.

Sphere 1 has radius a and is centred at the origin. Sphere 2 has radius b and is centred at axial position s, the bond length. The geometric reading assumes |a − b| < s < a + b. The plane of intersection lies at axial position x1. For identical atoms both radii are a, and u is an increase in probe radius. In a straight chain of identical spheres with spacing s, z is the axial offset of a surface point from its own sphere's centre, and j counts places along the chain. The variables a, b, s, u, z and j are positive reals.
-/

open Real

namespace SolventAccessibleSurfaceAreaOfN

/-- At the axial position x1 = (s² + a² − b²)/(2s), the cross-sections of the two spheres have the same squared radius: a² − x1² = b² − (s − x1)². -/
theorem cross_sections_agree_at_intersection_plane (a b s x1 : ℝ) (ha : 0 < a) (hb : 0 < b) (hs : 0 < s)
    (ex1 : x1 = (s ^ 2 + a ^ 2 - b ^ 2) / (2 * s)) :
    a ^ 2 - x1 ^ 2 = b ^ 2 - (s - x1) ^ 2 := by
  subst ex1
  field_simp
  ring

/-- For two identical spheres of radius a at distance s, the two exposed zone areas add up to 4πa² + 2πas, a full sphere plus a band of height s. -/
theorem identical_atoms_area_eq_sphere_plus_band (a s : ℝ) (ha : 0 < a) (hs : 0 < s) :
    2 * π * a * (a + (s ^ 2 + a ^ 2 - a ^ 2) / (2 * s)) + 2 * π * a * (a + (s ^ 2 + a ^ 2 - a ^ 2) / (2 * s)) = 4 * π * a ^ 2 + 2 * π * a * s := by
  field_simp
  ring

/-- When the probe radius grows by u at fixed bond length s, so that both radii go from a to a + u, the total accessible area changes by (8πa + 2πs)u + 4πu². -/
theorem area_change_on_enlarging_probe (a s u : ℝ) (ha : 0 < a) (hs : 0 < s) (hu : 0 < u) :
    4 * π * (a + u) ^ 2 + 2 * π * (a + u) * s - (2 * π * a * (a + (s ^ 2 + a ^ 2 - a ^ 2) / (2 * s)) + 2 * π * a * (a + (s ^ 2 + a ^ 2 - a ^ 2) / (2 * s))) = (8 * π * a + 2 * π * s) * u + 4 * π * u ^ 2 := by
  field_simp
  ring

/-- At fixed b and s, the derivative of the intersection plane's position with respect to the radius a of sphere 1 is a/s. -/
theorem deriv_intersection_plane_wrt_first_radius (a b s : ℝ) (ha : 0 < a) (hb : 0 < b) (hs : 0 < s) :
    deriv (fun a ↦ (s ^ 2 + a ^ 2 - b ^ 2) / (2 * s)) a = a / s := by
  have hder : HasDerivAt (fun a ↦ (s ^ 2 + a ^ 2 - b ^ 2) / (2 * s)) _ a :=
    ((((hasDerivAt_id' _).fun_pow 2).const_add (s ^ 2)).sub_const (b ^ 2)).div_const (2 * s)
  rw [hder.deriv]
  ring

/-- In a straight chain, a point at axial offset z on a sphere of radius a has squared distance a² − z² + (z − js)² from the centre j places along. This equals a² + js(js − 2z). -/
theorem squared_distance_to_centre_along_chain (a s z j : ℝ) (ha : 0 < a) (hs : 0 < s) (hz : 0 < z) (hj : 0 < j) :
    a ^ 2 - z ^ 2 + (z - j * s) ^ 2 = a ^ 2 + j * s * (j * s - 2 * z) := by
  ring

end SolventAccessibleSurfaceAreaOfN
